import Mathlib

/-!
# Energy balance for a dislocation pair in an axial wire heterostructure

A segment of radius Rs and misfit fs continues a wire of equal radius and isotropic elasticity (shear modulus mus, Poisson ratio nus). The model assumes the following. Side relaxation limits the strained height to Hs, which saturates at cs·Rs for tall segments; cs is an assumed constant. Strain ε stores energy π·Rs²·Hs·Ms·ε², with biaxial modulus Ms = 2·mus·(1 + nus)/(1 − nus). Two crossed edge dislocations with Burgers vector of length bs lie along interface diameters and reduce the strain from fs to fs − bs/(2·Rs). Their total length is 4·Rs and their energy per length is Ks·bs²·Ls, with Ks = mus/[4π(1 − nus)] and Ls = max(1, ln(aa·us)). Here aa is another assumed constant and us = Hs/(cs·bs) is the dimensionless strained height. The comments use κ = 4·Ks/(π·cs·Ms) for the dimensionless line-energy coefficient.
-/

open Real

namespace EnergyBalanceForADislocationPair

/-- Reducing the strain from fs to fs − bs/(2·Rs) releases the elastic energy π·Ms·Hs·bs·(fs·Rs − bs/4). -/
theorem strain_energy_released_by_dislocation_pair (Rs Hs Ms bs fs : ℝ) (hRs : 0 < Rs) (hHs : 0 < Hs) (hMs : 0 < Ms) (hbs : 0 < bs)
    (hfs : 0 < fs) :
    π * Rs ^ 2 * Hs * Ms * (fs ^ 2 - (fs - bs / (2 * Rs)) ^ 2) = π * Ms * Hs * bs * (fs * Rs - bs / 4) := by
  field_simp
  ring

/-- The released elastic energy minus the pair's line energy 4·Rs·Ks·bs²·Ls, divided by π·Ms·Hs·bs·Rs, equals the misfit fs minus the threshold bs/(4·Rs) + κ·Ls/us, where us = Hs/(cs·bs). -/
theorem scaled_net_energy_gain_eq_misfit_minus_threshold (Rs Hs Ms Ks bs cs fs Ls : ℝ) (hRs : 0 < Rs) (hHs : 0 < Hs) (hMs : 0 < Ms) (hKs : 0 < Ks)
    (hbs : 0 < bs) (hcs : 0 < cs) (hfs : 0 < fs) (hLs : 0 < Ls) :
    (π * Rs ^ 2 * Hs * Ms * (fs ^ 2 - (fs - bs / (2 * Rs)) ^ 2) - 4 * Rs * Ks * bs ^ 2 * Ls) / (π * Ms * Hs * bs * Rs) = fs - bs / (4 * Rs) - 4 * Ks / (π * cs * Ms) * Ls / (Hs / (cs * bs)) := by
  field_simp
  ring

/-- With Ks and Ms written in terms of mus and nus, the shear modulus cancels from κ, leaving κ = 1/[2π²·cs·(1 + nus)]. -/
theorem line_energy_coefficient_independent_of_shear_modulus (cs mus nus : ℝ) (hcs : 0 < cs) (hmus : 0 < mus) (hnus : 0 < nus)
    (hne : π * cs * 2 * mus * (1 + nus) / (1 - nus) ≠ 0) (hne1 : 4 * π * (1 - nus) ≠ 0)
    (hne2 : 1 - nus ≠ 0) :
    4 * (mus / (4 * π * (1 - nus))) / (π * cs * 2 * mus * (1 + nus) / (1 - nus)) = 1 / (2 * π ^ 2 * cs * (1 + nus)) := by
  field_simp

/-- For positive aa and us, the derivative of ln(aa·us)/us with respect to the dimensionless strained height us is (1 − ln(aa·us))/us². -/
theorem deriv_log_factor_over_strained_height (aa us : ℝ) (haa : 0 < aa) (hus : 0 < us) :
    deriv (fun us ↦ log (aa * us) / us) us = (1 - log (aa * us)) / us ^ 2 := by
  have hder : HasDerivAt (fun us ↦ log (aa * us) / us) _ us :=
    (((hasDerivAt_id' _).const_mul aa).log (by positivity)).fun_div (hasDerivAt_id' _) (by positivity)
  rw [hder.deriv]
  field_simp

end EnergyBalanceForADislocationPair
